import Mathlib

/-!
# Liquidus of a silicon–tin melt over pure solid silicon

A silicon–tin melt is in equilibrium with pure solid silicon at fixed pressure. The melt is a regular solution: its molar excess Gibbs energy is W·x·(1 − x), with x the atomic fraction of silicon and W constant. Liquid and solid silicon have equal molar heat capacities.

The melt contains n moles of silicon and m moles of tin at temperature T. gS and gT are the molar Gibbs energies of pure liquid silicon and pure liquid tin, and Rg is the gas constant. Tf is the melting temperature of pure silicon, L its molar enthalpy of melting, and Tl the liquidus temperature at x.

In a melt counted in atoms, p is the number of silicon atoms and q that of tin atoms. Each unlike pair contributes the energy w/(p + q), so the interaction energy in units of w is p·q/(p + q).
-/

open Real

namespace LiquidusOfASiliconTinMelt

/-- The derivative of the melt's Gibbs energy with respect to the amount of silicon n, at fixed T and m, is gS + Rg·T·ln x + W·(1 − x)², where x = n/(n + m). -/
theorem chemical_potential_of_silicon_in_melt (n m T W Rg gS gT : ℝ) (hn : 0 < n) (hm : 0 < m) (hT : 0 < T) (hW : 0 < W) (hRg : 0 < Rg)
    (hgS : 0 < gS) (hgT : 0 < gT) :
    deriv (fun n ↦ n * gS + m * gT + Rg * T * (n * log (n / (n + m)) + m * log (m / (n + m))) + W * n * m / (n + m)) n = gS + Rg * T * log (n / (n + m)) + W * (m / (n + m)) ^ 2 := by
  have hder : HasDerivAt (fun n ↦ n * gS + m * gT + Rg * T * (n * log (n / (n + m)) + m * log (m / (n + m))) + W * n * m / (n + m)) _ n :=
    ((((hasDerivAt_id' _).mul_const gS).add_const (m * gT)).fun_add ((((hasDerivAt_id' _).fun_mul (((hasDerivAt_id' _).fun_div ((hasDerivAt_id' _).add_const m) (by positivity)).log (by positivity))).fun_add ((((hasDerivAt_const _ m).fun_div ((hasDerivAt_id' _).add_const m) (by positivity)).log (by positivity)).const_mul m)).const_mul (Rg * T))).fun_add ((((hasDerivAt_id' _).const_mul W).mul_const m).fun_div ((hasDerivAt_id' _).add_const m) (by positivity))
  rw [hder.deriv]
  field_simp
  ring

/-- At the temperature Tl given by the liquidus formula, the Gibbs energy of melting of silicon, L·(1 − Tl/Tf), plus the interaction term W·(1 − x)² equals −Rg·Tl·ln x. -/
theorem liquidus_temperature_satisfies_equilibrium (x Tf L W Rg Tl : ℝ) (hx : 0 < x) (hTf : 0 < Tf) (hL : 0 < L) (hW : 0 < W) (hRg : 0 < Rg)
    (hne : L / Tf - Rg * log x ≠ 0)
    (eTl : Tl = (L + W * (1 - x) ^ 2) / (L / Tf - Rg * log x)) :
    L * (1 - Tl / Tf) + W * (1 - x) ^ 2 = (-Rg) * Tl * log x := by
  subst eTl
  grind

/-- The derivative of the liquidus temperature with respect to the silicon fraction x is (Rg·Tl/x − 2·W·(1 − x)) / (L/Tf − Rg·ln x). -/
theorem slope_of_liquidus (x Tf L W Rg Tl : ℝ) (hx : 0 < x) (hTf : 0 < Tf) (hL : 0 < L) (hW : 0 < W) (hRg : 0 < Rg)
    (hne : L / Tf - Rg * log x ≠ 0)
    (eTl : Tl = (L + W * (1 - x) ^ 2) / (L / Tf - Rg * log x)) :
    deriv (fun x ↦ (L + W * (1 - x) ^ 2) / (L / Tf - Rg * log x)) x = (Rg * Tl / x - 2 * W * (1 - x)) / (L / Tf - Rg * log x) := by
  subst eTl
  have hder : HasDerivAt (fun x ↦ (L + W * (1 - x) ^ 2) / (L / Tf - Rg * log x)) _ x :=
    (((((hasDerivAt_id' _).const_sub 1).fun_pow 2).const_mul W).const_add L).fun_div ((((hasDerivAt_id' _).log (by positivity)).const_mul Rg).const_sub (L / Tf)) hne
  rw [hder.deriv]
  grind

/-- When the number of silicon atoms in the melt goes from p − 1 to p, the interaction energy in units of w changes by the square of the final tin fraction times N/(N − 1), where N = p + q. -/
theorem interaction_energy_change_for_one_silicon_atom (p q : ℝ) (hp : 0 < p) (hq : 0 < q) (hne : p + q - 1 ≠ 0) :
    p * q / (p + q) - (p - 1) * q / (p + q - 1) = (q / (p + q)) ^ 2 * (p + q) / (p + q - 1) := by
  field_simp
  ring

end LiquidusOfASiliconTinMelt
